import Mathlib

/-!
# Algebraic steps for the polynomial solutions of the complex Scarf II well

The complex Scarf II well has the Hamiltonian H = −d²/dx² − V₁ sech²x − iV₂ sech x tanh x. The ansatz ψ = (sech x)^(s−1/2) exp(ib arctan(sinh x)) f(y), with y = i sinh x, reproduces the potential if the parameters s and b satisfy s² + b² = V₁ + 1/4 and 2sb = V₂. Then Hψ = Eψ becomes

(1 − y²)f″ + 2[b + (s − 1)y]f′ − (s − 1/2)²f = Ef,

with primes denoting derivatives with respect to y. The symbols pp and qq stand for √(1/4 + V₁ + V₂) and √(1/4 + V₁ − V₂), so (pp² + qq²)/2 = V₁ + 1/4 and (pp² − qq²)/2 = V₂. In the theorems, pp, qq, s, b and the variable y are taken as positive real numbers.
-/

open Real

namespace AlgebraicStepsForThePolynomialSolutions

/-- For positive pp and qq, the ansatz parameters s = (pp + qq)/2 and b = (pp − qq)/2 satisfy s² + b² = (pp² + qq²)/2. -/
theorem ansatz_parameters_sum_of_squares (pp qq : ℝ) (hpp : 0 < pp) (hqq : 0 < qq) :
    ((pp + qq) / 2) ^ 2 + ((pp - qq) / 2) ^ 2 = (pp ^ 2 + qq ^ 2) / 2 := by
  ring

/-- For positive pp and qq, the ansatz parameters s = (pp + qq)/2 and b = (pp − qq)/2 satisfy 2sb = (pp² − qq²)/2. -/
theorem ansatz_parameters_twice_product (pp qq : ℝ) (hpp : 0 < pp) (hqq : 0 < qq) :
    2 * ((pp + qq) / 2) * ((pp - qq) / 2) = (pp ^ 2 - qq ^ 2) / 2 := by
  ring

/-- For positive real s, b and y, the polynomial f(y) = (s − 1)y + b satisfies 2[b + (s − 1)y]f′ − (s − 1/2)²f = −(s − 3/2)²f. This is the equation for f with E = −(s − 3/2)², written without the f″ term, which vanishes for this polynomial. -/
theorem linear_polynomial_solves_reduced_equation (s b y : ℝ) (hs : 0 < s) (hb : 0 < b) (hy : 0 < y) :
    2 * (b + (s - 1) * y) * deriv (fun y ↦ (s - 1) * y + b) y - (s - 1 / 2) ^ 2 * ((s - 1) * y + b) = (-(s - 3 / 2) ^ 2) * ((s - 1) * y + b) := by
  have hder : HasDerivAt (fun y ↦ (s - 1) * y + b) _ y :=
    ((hasDerivAt_id' _).const_mul (s - 1)).add_const b
  rw [hder.deriv]
  ring

end AlgebraicStepsForThePolynomialSolutions
